import Mathlib

/-!
# Catalysed growth of a copper cylinder with a fixed amount of iodine

A copper cylinder surrounded by gas grows outward, catalysed by iodine adsorbed on its surface. The iodine floats on the moving surface and is neither buried nor exchanged with the gas. The coverage, the number of iodine atoms per surface area, is uniform and stays below a full layer. The growth speed is k times the coverage, with k constant.

a is the initial radius of the cylinder, G the initial coverage and tau the time since the start. Rx = √(a² + 2·k·G·a·tau) is the radius at time tau, and Gx = G·a/Rx is the coverage at that time.
-/

open Real

namespace CatalysedGrowthOfACopperCylinder

/-- The time derivative of the radius √(a² + 2·k·G·a·tau) equals the growth speed k·Gx at the current coverage. -/
theorem cylinder_radius_rate_eq_growth_speed (a k G tau Rx Gx : ℝ) (ha : 0 < a) (hk : 0 < k) (hG : 0 < G) (htau : 0 < tau)
    (eRx : Rx = √(a ^ 2 + 2 * k * G * a * tau)) (eGx : Gx = G * a / Rx) :
    deriv (fun tau ↦ √(a ^ 2 + 2 * k * G * a * tau)) tau = k * Gx := by
  subst eGx eRx
  have hder : HasDerivAt (fun tau ↦ √(a ^ 2 + 2 * k * G * a * tau)) _ tau :=
    (((hasDerivAt_id' _).const_mul (2 * k * G * a)).const_add (a ^ 2)).sqrt (by positivity)
  rw [hder.deriv]
  ring

/-- The time derivative of the coverage G·a/√(a² + 2·k·G·a·tau) is −k·Gx²/Rx, which is minus the growth speed times the coverage divided by the radius. -/
theorem cylinder_coverage_rate_eq_dilution_rate (a k G tau Rx Gx : ℝ) (ha : 0 < a) (hk : 0 < k) (hG : 0 < G) (htau : 0 < tau)
    (eRx : Rx = √(a ^ 2 + 2 * k * G * a * tau)) (eGx : Gx = G * a / Rx) :
    deriv (fun tau ↦ G * a / √(a ^ 2 + 2 * k * G * a * tau)) tau = (-k) * Gx ^ 2 / Rx := by
  subst eGx eRx
  have hder : HasDerivAt (fun tau ↦ G * a / √(a ^ 2 + 2 * k * G * a * tau)) _ tau :=
    (hasDerivAt_const _ (G * a)).fun_div ((((hasDerivAt_id' _).const_mul (2 * k * G * a)).const_add (a ^ 2)).sqrt (by positivity)) (by positivity)
  rw [hder.deriv]
  ring

end CatalysedGrowthOfACopperCylinder
